import Mathlib

/-!
# Reaction quotient for the disproportionation of a copper(I) precursor with free ligand

A copper(I) precursor A = CuXL (anionic ligand X, neutral ligand L) disproportionates as 2 A(g) ⇌ Cu(s) + B(g) + 2 L(g), with B = CuX₂. The gases are ideal and copper has unit activity, so the reaction quotient is Q = p_B·p_L²/p_A². All pressures are divided by the standard pressure P°; log is the natural logarithm.

At total pressure pt, the amounts of A, B, L and inert carrier are nA, nB, nL and nI. With n = nA + nB + nL + nI, each partial pressure is pt·nᵢ/n.

In a closed vessel of volume V at temperature T, the initial pressures of A, B and L are aa, bs and ls. At extent of reaction ξ they become aa − 2x, bs + x and ls + 2x, where x = ξRT/(P°V) and R is the gas constant. The converted precursor fraction is f = 2x/aa.
-/

open Real

namespace ReactionQuotientForTheDisproportionationOf

/-- At fixed total pressure and fixed amounts of the other gases, the derivative of ln Q with respect to the amount nL of free ligand is 2/nL − 1/n, where n is the total amount of gas. -/
theorem deriv_log_quotient_wrt_ligand_at_fixed_total_pressure (nA nB nL nI pt : ℝ) (hnA : 0 < nA) (hnB : 0 < nB) (hnL : 0 < nL) (hnI : 0 < nI)
    (hpt : 0 < pt) :
    deriv (fun nL ↦ log (pt * nB * nL ^ 2 / (nA ^ 2 * (nA + nB + nL + nI)))) nL = 2 / nL - 1 / (nA + nB + nL + nI) := by
  have hder : HasDerivAt (fun nL ↦ log (pt * nB * nL ^ 2 / (nA ^ 2 * (nA + nB + nL + nI)))) _ nL :=
    ((((hasDerivAt_id' _).fun_pow 2).const_mul (pt * nB)).fun_div ((((hasDerivAt_id' _).const_add (nA + nB)).add_const nI).const_mul (nA ^ 2)) (by positivity)).log (by positivity)
  rw [hder.deriv]
  field_simp
  ring

/-- At fixed total pressure and fixed amounts of the other gases, the derivative of ln Q with respect to the amount nI of inert carrier is −1/n, where n is the total amount of gas. -/
theorem deriv_log_quotient_wrt_carrier_at_fixed_total_pressure (nA nB nL nI pt : ℝ) (hnA : 0 < nA) (hnB : 0 < nB) (hnL : 0 < nL) (hnI : 0 < nI)
    (hpt : 0 < pt) :
    deriv (fun nI ↦ log (pt * nB * nL ^ 2 / (nA ^ 2 * (nA + nB + nL + nI)))) nI = (-1) / (nA + nB + nL + nI) := by
  have hder : HasDerivAt (fun nI ↦ log (pt * nB * nL ^ 2 / (nA ^ 2 * (nA + nB + nL + nI)))) _ nI :=
    ((hasDerivAt_const _ (pt * nB * nL ^ 2)).fun_div (((hasDerivAt_id' _).const_add (nA + nB + nL)).const_mul (nA ^ 2)) (by positivity)).log (by positivity)
  rw [hder.deriv]
  field_simp
  ring

/-- In the closed vessel, for positive initial pressures, x > 0 and aa − 2x ≠ 0, the derivative of ln Q with respect to the scaled extent x is 1/(bs + x) + 4/(ls + 2x) + 4/(aa − 2x). -/
theorem deriv_log_quotient_wrt_extent_in_closed_vessel (bs ls aa x : ℝ) (hbs : 0 < bs) (hls : 0 < ls) (haa : 0 < aa) (hx : 0 < x)
    (hne : (aa - 2 * x) ^ 2 ≠ 0) (hne1 : aa - 2 * x ≠ 0) :
    deriv (fun x ↦ log ((bs + x) * (ls + 2 * x) ^ 2 / (aa - 2 * x) ^ 2)) x = 1 / (bs + x) + 4 / (ls + 2 * x) + 4 / (aa - 2 * x) := by
  have hder : HasDerivAt (fun x ↦ log ((bs + x) * (ls + 2 * x) ^ 2 / (aa - 2 * x) ^ 2)) _ x :=
    ((((hasDerivAt_id' _).const_add bs).fun_mul ((((hasDerivAt_id' _).const_mul 2).const_add ls).fun_pow 2)).fun_div ((((hasDerivAt_id' _).const_mul 2).const_sub aa).fun_pow 2) hne).log (by positivity)
  rw [hder.deriv]
  field_simp
  ring

end ReactionQuotientForTheDisproportionationOf
